import Mathlib

/-!
# Hydrogen rearrangement and charging current in ice

In ideal hexagonal ice, with nO oxygens per volume and neighbours at distance r, H₃O⁺ and OH⁻ ions (charges ±qi) and Bjerrum defects D and L (bonds with two hydrogens or none, charges ±qb) move and rearrange the hydrogens. Defect densities are uniform and constant, and drift is linear in the force. The ions' summed conductivity divided by qi² is a; the Bjerrum defects' divided by qb² is b. The configuration Ω is half the sum per volume of the O–O vectors of bonds with one hydrogen, each pointing to the oxygen nearer the hydrogen, taken along the field. It adds Phi·Ω²/2 to the free energy density. A constant field Ef is switched on at time 0, when Ω = 0; rate is the relaxation rate of Ω. At time t, Ω is Ot and the current density Jt; their steady values are Os and Js.
-/

open Real

namespace HydrogenRearrangementAndChargingCurrentIn

/-- A hexagonal cell with edges r√(8/3) and 8r/3 that holds four oxygens has the oxygen number density 3√3/(8r³). -/
theorem oxygen_density_from_hexagonal_cell (r nO : ℝ) (hr : 0 < r) (enO : nO = 4 / (√3 / 2 * (r * √(8 / 3)) ^ 2 * (8 * r / 3))) :
    nO = 3 * √3 / (8 * r ^ 3) := by
  subst enO
  grind

/-- For the exponential approach of Ω to its steady value, the time derivative of Ω at time t equals the net ionic flux (H₃O⁺ minus OH⁻) minus the net Bjerrum flux (D minus L). -/
theorem configuration_satisfies_rate_equation (a b qi qb Phi Ef t rate Os Ot : ℝ) (ha : 0 < a) (hb : 0 < b) (hqi : 0 < qi)
    (hqb : 0 < qb) (hPhi : 0 < Phi) (hEf : 0 < Ef) (ht : 0 < t)
    (erate : rate = Phi * (a + b)) (eOs : Os = (a * qi - b * qb) * Ef / rate)
    (eOt : Ot = Os * (1 - exp ((-rate) * t))) :
    deriv (fun t ↦ (a * qi - b * qb) * Ef / (Phi * (a + b)) * (1 - exp ((-(Phi * (a + b))) * t))) t = a * (qi * Ef - Phi * Ot) - b * (qb * Ef + Phi * Ot) := by
  subst eOt eOs erate
  have hder : HasDerivAt (fun t ↦ (a * qi - b * qb) * Ef / (Phi * (a + b)) * (1 - exp ((-(Phi * (a + b))) * t))) _ t :=
    (((hasDerivAt_id' _).const_mul (-(Phi * (a + b)))).exp.const_sub 1).const_mul ((a * qi - b * qb) * Ef / (Phi * (a + b)))
  rw [hder.deriv]
  field_simp
  ring

/-- With the configuration at its steady value, the current density is the field times the conductivity (qi + qb)²·a·b/(a + b). -/
theorem steady_current_density (a b qi qb Phi Ef rate Os Js : ℝ) (ha : 0 < a) (hb : 0 < b) (hqi : 0 < qi) (hqb : 0 < qb)
    (hPhi : 0 < Phi) (hEf : 0 < Ef) (erate : rate = Phi * (a + b))
    (eOs : Os = (a * qi - b * qb) * Ef / rate)
    (eJs : Js = qi * a * (qi * Ef - Phi * Os) + qb * b * (qb * Ef + Phi * Os)) :
    Js = (qi + qb) ^ 2 * a * b / (a + b) * Ef := by
  subst eJs eOs erate
  field_simp
  ring

/-- At time t the current density exceeds its steady value by (a·qi − b·qb)²/(a + b) times the field, multiplied by the decay factor exp(−rate·t). -/
theorem excess_charging_current_decays_exponentially (a b qi qb Phi Ef t rate Os Js Ot Jt : ℝ) (ha : 0 < a) (hb : 0 < b) (hqi : 0 < qi)
    (hqb : 0 < qb) (hPhi : 0 < Phi) (hEf : 0 < Ef) (ht : 0 < t)
    (erate : rate = Phi * (a + b)) (eOs : Os = (a * qi - b * qb) * Ef / rate)
    (eJs : Js = qi * a * (qi * Ef - Phi * Os) + qb * b * (qb * Ef + Phi * Os))
    (eOt : Ot = Os * (1 - exp ((-rate) * t)))
    (eJt : Jt = qi * a * (qi * Ef - Phi * Ot) + qb * b * (qb * Ef + Phi * Ot)) :
    Jt - Js = (a * qi - b * qb) ^ 2 / (a + b) * Ef * exp ((-rate) * t) := by
  subst eJt eOt eJs eOs erate
  field_simp
  ring

end HydrogenRearrangementAndChargingCurrentIn
